import Mathlib

/-!
# Critical thickness for the growth of a second germanide in a Ni/Ge couple

In a planar, isothermal germanide stack Ni | phase 1 | phase 2 | Ge, only Ni moves, with quasi-steady diffusion, linear interface kinetics and no nucleation barrier. Ds is the diffusivity in phase 1; ks and kt are the interface rate coefficients of phases 1 and 2 (both interfaces in series); Ca and Cb are their equilibrium Ni concentration differences, Ni side minus Ge side; gs is phase 2's Ni:Ge ratio divided by phase 1's. Phase 1 of thickness x carries the Ni flux ks·Ca/(1 + x·ks/Ds). A vanishingly thin phase 2 carries kt·Cb and grows if this exceeds gs times that flux. For rs > 1 this requires x above the critical thickness xcs = ls·(rs − 1), where ls = Ds/ks is a length and rs = gs·ks·Ca/(kt·Cb). Ls is the length gs·Ds·Ca/(kt·Cb); f is a positive factor.
-/

open Real

namespace CriticalThicknessForTheGrowthOf

/-- At the critical thickness, gs times the Ni flux through phase 1 equals the flux kt·Cb through a vanishingly thin phase 2. -/
theorem flux_balance_at_critical_thickness (Ds ks kt Ca Cb gs ls rs xcs : ℝ) (hDs : 0 < Ds) (hks : 0 < ks) (hkt : 0 < kt)
    (hCa : 0 < Ca) (hCb : 0 < Cb) (hgs : 0 < gs) (hne : 1 + xcs * ks / Ds ≠ 0)
    (els : ls = Ds / ks) (ers : rs = gs * ks * Ca / (kt * Cb)) (excs : xcs = ls * (rs - 1)) :
    gs * ks * Ca / (1 + xcs * ks / Ds) = kt * Cb := by
  subst excs ers els
  field_simp
  ring

/-- The critical thickness is the difference of two lengths, xcs = Ls − ls. -/
theorem critical_thickness_eq_difference_of_lengths (Ds ks kt Ca Cb gs Ls ls rs xcs : ℝ) (hDs : 0 < Ds) (hks : 0 < ks) (hkt : 0 < kt)
    (hCa : 0 < Ca) (hCb : 0 < Cb) (hgs : 0 < gs) (eLs : Ls = gs * Ds * Ca / (kt * Cb))
    (els : ls = Ds / ks) (ers : rs = gs * ks * Ca / (kt * Cb)) (excs : xcs = ls * (rs - 1)) :
    xcs = Ls - ls := by
  subst excs ers els eLs
  field_simp

/-- The critical thickness satisfies Ds·∂xcs/∂Ds = xcs. For rs > 1, its logarithmic sensitivity to the diffusivity in phase 1 is thus 1. -/
theorem sensitivity_to_first_phase_diffusivity (Ds ks kt Ca Cb gs ls rs xcs : ℝ) (hDs : 0 < Ds) (hks : 0 < ks) (hkt : 0 < kt)
    (hCa : 0 < Ca) (hCb : 0 < Cb) (hgs : 0 < gs) (els : ls = Ds / ks)
    (ers : rs = gs * ks * Ca / (kt * Cb)) (excs : xcs = ls * (rs - 1)) :
    Ds * deriv (fun Ds ↦ Ds / ks * (gs * ks * Ca / (kt * Cb) - 1)) Ds = xcs := by
  subst excs ers els
  have hder : HasDerivAt (fun Ds ↦ Ds / ks * (gs * ks * Ca / (kt * Cb) - 1)) _ Ds :=
    ((hasDerivAt_id' _).div_const ks).mul_const (gs * ks * Ca / (kt * Cb) - 1)
  rw [hder.deriv]
  ring

/-- The critical thickness satisfies ks·(∂xcs/∂ks)·(rs − 1) = xcs. For rs > 1, its logarithmic sensitivity to the interface rate coefficient of phase 1 is thus 1/(rs − 1). -/
theorem sensitivity_to_first_phase_rate_coefficient (Ds ks kt Ca Cb gs rs ls xcs : ℝ) (hDs : 0 < Ds) (hks : 0 < ks) (hkt : 0 < kt)
    (hCa : 0 < Ca) (hCb : 0 < Cb) (hgs : 0 < gs) (ers : rs = gs * ks * Ca / (kt * Cb))
    (els : ls = Ds / ks) (excs : xcs = ls * (rs - 1)) :
    ks * deriv (fun ks ↦ Ds / ks * (gs * ks * Ca / (kt * Cb) - 1)) ks * (rs - 1) = xcs := by
  subst excs els ers
  have hder : HasDerivAt (fun ks ↦ Ds / ks * (gs * ks * Ca / (kt * Cb) - 1)) _ ks :=
    ((hasDerivAt_const _ Ds).fun_div (hasDerivAt_id' _) (by positivity)).fun_mul (((((hasDerivAt_id' _).const_mul gs).mul_const Ca).div_const (kt * Cb)).sub_const 1)
  rw [hder.deriv]
  field_simp
  ring

/-- The critical thickness satisfies gs·(∂xcs/∂gs)·(rs − 1) = rs·xcs. For rs > 1, its logarithmic sensitivity to the composition ratio gs is thus rs/(rs − 1). -/
theorem sensitivity_to_composition_ratio (Ds ks kt Ca Cb gs rs ls xcs : ℝ) (hDs : 0 < Ds) (hks : 0 < ks) (hkt : 0 < kt)
    (hCa : 0 < Ca) (hCb : 0 < Cb) (hgs : 0 < gs) (ers : rs = gs * ks * Ca / (kt * Cb))
    (els : ls = Ds / ks) (excs : xcs = ls * (rs - 1)) :
    gs * deriv (fun gs ↦ Ds / ks * (gs * ks * Ca / (kt * Cb) - 1)) gs * (rs - 1) = rs * xcs := by
  subst excs els ers
  have hder : HasDerivAt (fun gs ↦ Ds / ks * (gs * ks * Ca / (kt * Cb) - 1)) _ gs :=
    (((((hasDerivAt_id' _).mul_const ks).mul_const Ca).div_const (kt * Cb)).sub_const 1).const_mul (Ds / ks)
  rw [hder.deriv]
  ring

/-- The critical thickness satisfies Ca·(∂xcs/∂Ca)·(rs − 1) = rs·xcs. For rs > 1, its logarithmic sensitivity to the concentration difference of phase 1 is thus rs/(rs − 1). -/
theorem sensitivity_to_first_phase_concentration_difference (Ds ks kt Ca Cb gs rs ls xcs : ℝ) (hDs : 0 < Ds) (hks : 0 < ks) (hkt : 0 < kt)
    (hCa : 0 < Ca) (hCb : 0 < Cb) (hgs : 0 < gs) (ers : rs = gs * ks * Ca / (kt * Cb))
    (els : ls = Ds / ks) (excs : xcs = ls * (rs - 1)) :
    Ca * deriv (fun Ca ↦ Ds / ks * (gs * ks * Ca / (kt * Cb) - 1)) Ca * (rs - 1) = rs * xcs := by
  subst excs els ers
  have hder : HasDerivAt (fun Ca ↦ Ds / ks * (gs * ks * Ca / (kt * Cb) - 1)) _ Ca :=
    ((((hasDerivAt_id' _).const_mul (gs * ks)).div_const (kt * Cb)).sub_const 1).const_mul (Ds / ks)
  rw [hder.deriv]
  ring

/-- The critical thickness satisfies kt·(∂xcs/∂kt)·(rs − 1) = −rs·xcs. For rs > 1, its logarithmic sensitivity to the interface rate coefficient of phase 2 is thus −rs/(rs − 1). -/
theorem sensitivity_to_second_phase_rate_coefficient (Ds ks kt Ca Cb gs rs ls xcs : ℝ) (hDs : 0 < Ds) (hks : 0 < ks) (hkt : 0 < kt)
    (hCa : 0 < Ca) (hCb : 0 < Cb) (hgs : 0 < gs) (ers : rs = gs * ks * Ca / (kt * Cb))
    (els : ls = Ds / ks) (excs : xcs = ls * (rs - 1)) :
    kt * deriv (fun kt ↦ Ds / ks * (gs * ks * Ca / (kt * Cb) - 1)) kt * (rs - 1) = (-rs) * xcs := by
  subst excs els ers
  have hder : HasDerivAt (fun kt ↦ Ds / ks * (gs * ks * Ca / (kt * Cb) - 1)) _ kt :=
    (((hasDerivAt_const _ (gs * ks * Ca)).fun_div ((hasDerivAt_id' _).mul_const Cb) (by positivity)).sub_const 1).const_mul (Ds / ks)
  rw [hder.deriv]
  field_simp
  ring

/-- The critical thickness satisfies Cb·(∂xcs/∂Cb)·(rs − 1) = −rs·xcs. For rs > 1, its logarithmic sensitivity to the concentration difference of phase 2 is thus −rs/(rs − 1). -/
theorem sensitivity_to_second_phase_concentration_difference (Ds ks kt Ca Cb gs rs ls xcs : ℝ) (hDs : 0 < Ds) (hks : 0 < ks) (hkt : 0 < kt)
    (hCa : 0 < Ca) (hCb : 0 < Cb) (hgs : 0 < gs) (ers : rs = gs * ks * Ca / (kt * Cb))
    (els : ls = Ds / ks) (excs : xcs = ls * (rs - 1)) :
    Cb * deriv (fun Cb ↦ Ds / ks * (gs * ks * Ca / (kt * Cb) - 1)) Cb * (rs - 1) = (-rs) * xcs := by
  subst excs els ers
  have hder : HasDerivAt (fun Cb ↦ Ds / ks * (gs * ks * Ca / (kt * Cb) - 1)) _ Cb :=
    (((hasDerivAt_const _ (gs * ks * Ca)).fun_div ((hasDerivAt_id' _).const_mul kt) (by positivity)).sub_const 1).const_mul (Ds / ks)
  rw [hder.deriv]
  field_simp
  ring

/-- Multiplying the interface rate coefficient of phase 1 by f turns the expression for the critical thickness into Ls − ls/f. -/
theorem critical_thickness_with_scaled_first_phase_rate_coefficient (Ds ks kt Ca Cb gs f Ls ls : ℝ) (hDs : 0 < Ds) (hks : 0 < ks) (hkt : 0 < kt)
    (hCa : 0 < Ca) (hCb : 0 < Cb) (hgs : 0 < gs) (hf : 0 < f)
    (eLs : Ls = gs * Ds * Ca / (kt * Cb)) (els : ls = Ds / ks) :
    Ds / (f * ks) * (gs * (f * ks) * Ca / (kt * Cb) - 1) = Ls - ls / f := by
  subst els eLs
  field_simp

/-- Multiplying the interface rate coefficient of phase 2 by f turns the expression for the critical thickness into Ls/f − ls. -/
theorem critical_thickness_with_scaled_second_phase_rate_coefficient (Ds ks kt Ca Cb gs f Ls ls : ℝ) (hDs : 0 < Ds) (hks : 0 < ks) (hkt : 0 < kt)
    (hCa : 0 < Ca) (hCb : 0 < Cb) (hgs : 0 < gs) (hf : 0 < f)
    (eLs : Ls = gs * Ds * Ca / (kt * Cb)) (els : ls = Ds / ks) :
    Ds / ks * (gs * ks * Ca / (f * kt * Cb) - 1) = Ls / f - ls := by
  subst els eLs
  field_simp

/-- The critical thickness Ls − ls/f is zero at f = 1/rs, that is, when the interface rate coefficient of phase 1 is divided by rs. -/
theorem critical_thickness_zero_when_first_phase_rate_divided_by_rs (Ds ks kt Ca Cb gs rs : ℝ) (hDs : 0 < Ds) (hks : 0 < ks) (hkt : 0 < kt) (hCa : 0 < Ca)
    (hCb : 0 < Cb) (hgs : 0 < gs) (ers : rs = gs * ks * Ca / (kt * Cb)) :
    gs * Ds * Ca / (kt * Cb) - Ds / ks / (1 / rs) = 0 := by
  subst ers
  field_simp
  ring

/-- The critical thickness Ls/f − ls is zero at f = rs, that is, when the interface rate coefficient of phase 2 is multiplied by rs. -/
theorem critical_thickness_zero_when_second_phase_rate_multiplied_by_rs (Ds ks kt Ca Cb gs rs : ℝ) (hDs : 0 < Ds) (hks : 0 < ks) (hkt : 0 < kt) (hCa : 0 < Ca)
    (hCb : 0 < Cb) (hgs : 0 < gs) (ers : rs = gs * ks * Ca / (kt * Cb)) :
    gs * Ds * Ca / (kt * Cb) / rs - Ds / ks = 0 := by
  subst ers
  field_simp
  ring

end CriticalThicknessForTheGrowthOf
